import Mathlib

/-!
# Hole pairing at undercoordinated oxygen in a model of zinc tin oxide

Amorphous zinc tin oxide is modelled by identical, independent sites, each consisting of two neighbouring undercoordinated O²⁻ ions. A site holds n = 0, 1 or 2 holes in its antibonding orbital; n = 2 is peroxide (the theorems allow real n). Q is the shortening of the O–O distance, and Qa, Qb are its values at two sites a and b. Each hole pulls the atoms together with force Fs, the network resists as a spring of stiffness Ks, and two holes on one site repel with energy Us. The antibonding level at n = 0, Q = 0 lies es above the valence-band edge. Fs, Ks, Us and es are positive constants, and the nuclei are classical. Relative to an undistorted site without holes, the site energy is taken to be
E(n, Q) = −n·es + Us·n(n − 1)/2 − n·Fs·Q + Ks·Q²/2.
-/

open Real

namespace HolePairingAtUndercoordinatedOxygenIn

/-- The derivative of the site energy E(n, Q) with respect to Q vanishes at Q = n·Fs/Ks. -/
theorem site_energy_stationary_at_relaxed_displacement (Fs Ks Us es n : ℝ) (hFs : 0 < Fs) (hKs : 0 < Ks) (hUs : 0 < Us) (hes : 0 < es) :
    deriv (fun Q ↦ (-n) * es + Us * n * (n - 1) / 2 - n * Fs * Q + Ks * Q ^ 2 / 2) (n * Fs / Ks) = 0 := by
  have hder : HasDerivAt (fun Q ↦ (-n) * es + Us * n * (n - 1) / 2 - n * Fs * Q + Ks * Q ^ 2 / 2) _ (n * Fs / Ks) :=
    (((hasDerivAt_id' _).const_mul (n * Fs)).const_sub ((-n) * es + Us * n * (n - 1) / 2)).fun_add ((((hasDerivAt_id' _).fun_pow 2).const_mul Ks).div_const 2)
  rw [hder.deriv]
  grind

/-- At the relaxed displacement Q = n·Fs/Ks, the hole-force and spring terms of the site energy add up to −n²·Fs²/(2·Ks), so the energy is −n·es + Us·n(n − 1)/2 − n²·Fs²/(2·Ks). -/
theorem site_energy_at_relaxed_displacement (Fs Ks Us es n : ℝ) (hFs : 0 < Fs) (hKs : 0 < Ks) (hUs : 0 < Us) (hes : 0 < es) :
    (-n) * es + Us * n * (n - 1) / 2 - n * Fs * (n * Fs / Ks) + Ks * (n * Fs / Ks) ^ 2 / 2 = (-n) * es + Us * n * (n - 1) / 2 - n ^ 2 * Fs ^ 2 / (2 * Ks) := by
  field_simp
  ring

/-- Turning two relaxed, singly occupied sites into a relaxed peroxide site and an undistorted site without holes changes the energy by Us − Fs²/Ks. -/
theorem pairing_energy_eq_repulsion_minus_relaxation_gain (Fs Ks Us es : ℝ) (hFs : 0 < Fs) (hKs : 0 < Ks) (hUs : 0 < Us) (hes : 0 < es) :
    (-2) * es + Us - 2 * Fs * (2 * Fs / Ks) + Ks * (2 * Fs / Ks) ^ 2 / 2 - 2 * ((-es) - Fs * (Fs / Ks) + Ks * (Fs / Ks) ^ 2 / 2) = Us - Fs ^ 2 / Ks := by
  field_simp
  ring

/-- For two singly occupied sites held at positive displacements Qa and Qb, moving the hole from site b to site a changes the energy by Us − Fs·(Qa − Qb). -/
theorem hole_transfer_energy_at_fixed_displacements (Qa Qb Fs Ks Us es : ℝ) (hQa : 0 < Qa) (hQb : 0 < Qb) (hFs : 0 < Fs) (hKs : 0 < Ks)
    (hUs : 0 < Us) (hes : 0 < es) :
    (-2) * es + Us - 2 * Fs * Qa + Ks * Qa ^ 2 / 2 + Ks * Qb ^ 2 / 2 - ((-es) - Fs * Qa + Ks * Qa ^ 2 / 2) - ((-es) - Fs * Qb + Ks * Qb ^ 2 / 2) = Us - Fs * (Qa - Qb) := by
  ring

end HolePairingAtUndercoordinatedOxygenIn
